import Mathlib

/-!
# Driving energy and inclination of an oblique grain boundary from its tractions

A thin film is under uniform equibiaxial in-plane compression of magnitude S, with no other stress. A flat grain boundary makes the angle th with the film plane, where th = π/2 is vertical. Its normal compression is pm = S sin² th and its shear traction is tm = S sin th cos th.

Moving material from a vertical boundary to the oblique one releases the driving energy S cos² th per unit volume, if only the work against the normal compression differs between the two.

P and T denote the normal compression and the shear traction as independent positive variables. From them, the inclination is inferred as arctan(P/T), in radians, and the driving energy per unit volume as T²/P. Derivatives with respect to one traction hold the other fixed.
-/

open Real

namespace DrivingEnergyAndInclinationOfAn

/-- The square of the shear traction divided by the nonzero normal compression equals the driving energy per unit volume, S cos² th. -/
theorem shear_sq_div_normal_eq_driving_energy (S th pm tm : ℝ) (hS : 0 < S) (hth : 0 < th) (hne : pm ≠ 0) (epm : pm = S * (sin th) ^ 2)
    (etm : tm = S * sin th * cos th) :
    tm ^ 2 / pm = S * (cos th) ^ 2 := by
  subst etm epm
  grind

/-- The derivative of the inferred inclination with respect to the normal compression P is T/(P² + T²). -/
theorem deriv_inclination_wrt_normal_compression (P T : ℝ) (hP : 0 < P) (hT : 0 < T) :
    deriv (fun P ↦ arctan (P / T)) P = T / (P ^ 2 + T ^ 2) := by
  have hder : HasDerivAt (fun P ↦ arctan (P / T)) _ P :=
    ((hasDerivAt_id' _).div_const T).arctan
  rw [hder.deriv]
  field_simp
  ring

/-- The derivative of the inferred inclination with respect to the shear traction T is −P/(P² + T²). -/
theorem deriv_inclination_wrt_shear_traction (P T : ℝ) (hP : 0 < P) (hT : 0 < T) :
    deriv (fun T ↦ arctan (P / T)) T = (-P) / (P ^ 2 + T ^ 2) := by
  have hder : HasDerivAt (fun T ↦ arctan (P / T)) _ T :=
    ((hasDerivAt_const _ P).fun_div (hasDerivAt_id' _) (by positivity)).arctan
  rw [hder.deriv]
  field_simp
  ring

/-- The squares of the derivatives of the inferred inclination with respect to the two tractions add up to 1/(P² + T²). -/
theorem sum_sq_derivs_inclination (P T : ℝ) (hP : 0 < P) (hT : 0 < T) :
    (deriv (fun P ↦ arctan (P / T)) P) ^ 2 + (deriv (fun T ↦ arctan (P / T)) T) ^ 2 = 1 / (P ^ 2 + T ^ 2) := by
  have hder1 : HasDerivAt (fun P ↦ arctan (P / T)) _ P :=
    ((hasDerivAt_id' _).div_const T).arctan
  have hder2 : HasDerivAt (fun T ↦ arctan (P / T)) _ T :=
    ((hasDerivAt_const _ P).fun_div (hasDerivAt_id' _) (by positivity)).arctan
  rw [hder1.deriv, hder2.deriv]
  field_simp
  ring

/-- The squares of the derivatives of the inferred driving energy per unit volume with respect to the two tractions add up to c²(4 + c²), where c = T/P is the ratio of shear traction to normal compression. -/
theorem sum_sq_derivs_driving_energy (P T : ℝ) (hP : 0 < P) (hT : 0 < T) :
    (deriv (fun P ↦ T ^ 2 / P) P) ^ 2 + (deriv (fun T ↦ T ^ 2 / P) T) ^ 2 = (T / P) ^ 2 * (4 + (T / P) ^ 2) := by
  have hder1 : HasDerivAt (fun P ↦ T ^ 2 / P) _ P :=
    (hasDerivAt_const _ (T ^ 2)).fun_div (hasDerivAt_id' _) (by positivity)
  have hder2 : HasDerivAt (fun T ↦ T ^ 2 / P) _ T :=
    ((hasDerivAt_id' _).fun_pow 2).div_const P
  rw [hder1.deriv, hder2.deriv]
  ring

end DrivingEnergyAndInclinationOfAn
